import Mathlib

/-!
# Radiative association on a Lennard-Jones potential: radial motion and the barrier function

Two atoms that may bind by emitting a photon approach classically, with collision energy E and impact parameter b, on the potential V = D(z⁶ − 2z³). Here z = (Rₑ/R)², R is the internuclear distance, and the well has depth D at Rₑ. The reduced energy is et = E/D, and lam = et·b²/Rₑ² is the scaled squared impact parameter. By conservation of energy and angular momentum, 1 − V/E − b²/R² is the squared ratio of the radial speed to the initial relative speed. The symbol bet is the value at z of β(z) = et/z + 2z² − z⁵, which equals et·R²(1 − V/E)/Rₑ². A local minimum of β marks the top of a centrifugal barrier. The symbol w is a second value of z, and G is the cofactor of w − z in β(z) − β(w). The quantities z, w, et and lam are positive.
-/

open Real

namespace RadiativeAssociationOnALennardJones

/-- On the Lennard-Jones potential, the factor 1 − V/E − b²/R², written in reduced variables, equals z(β(z) − lam)/et. -/
theorem radial_speed_factor_eq_beta_sub_impact_term (z et lam bet : ℝ) (hz : 0 < z) (het : 0 < et) (hlam : 0 < lam)
    (ebet : bet = et / z + 2 * z ^ 2 - z ^ 5) :
    1 - (z ^ 6 - 2 * z ^ 3) / et - lam * z / et = z * (bet - lam) / et := by
  subst ebet
  field_simp
  ring

/-- At fixed reduced energy, the derivative of β with respect to z is −(5z⁶ − 4z³ + et)/z². -/
theorem deriv_beta_eq (z et : ℝ) (hz : 0 < z) (het : 0 < et) :
    deriv (fun z ↦ et / z + 2 * z ^ 2 - z ^ 5) z = (-(5 * z ^ 6 - 4 * z ^ 3 + et)) / z ^ 2 := by
  have hder : HasDerivAt (fun z ↦ et / z + 2 * z ^ 2 - z ^ 5) _ z :=
    (((hasDerivAt_const _ et).fun_div (hasDerivAt_id' _) (by positivity)).fun_add (((hasDerivAt_id' _).fun_pow 2).const_mul 2)).fun_sub ((hasDerivAt_id' _).fun_pow 5)
  rw [hder.deriv]
  field_simp
  ring

/-- At fixed reduced energy, β(z) − β(w) factors as (w − z)G, where G = et/(zw) − 2(z + w) + z⁴ + z³w + z²w² + zw³ + w⁴. -/
theorem beta_difference_factorization (w z et G bet : ℝ) (hw : 0 < w) (hz : 0 < z) (het : 0 < et)
    (eG : G = et / (z * w) - 2 * (z + w) + z ^ 4 + z ^ 3 * w + z ^ 2 * w ^ 2 + z * w ^ 3 + w ^ 4)
    (ebet : bet = et / z + 2 * z ^ 2 - z ^ 5) :
    bet - (et / w + 2 * w ^ 2 - w ^ 5) = (w - z) * G := by
  subst ebet eG
  field_simp
  ring

end RadiativeAssociationOnALennardJones
